import Mathlib

/-!
# Oxygen coverage and dissociation contrast in area-selective atomic layer deposition

In a model of area-selective atomic layer deposition, O₂ pulses should nearly fill a metal with oxygen atoms and leave a dielectric nearly bare. Molecules dissociate on pairs of empty sites, site occupations are uncorrelated, and nothing desorbs. The metal starts each cycle bare; the initially bare dielectric accumulates blocked sites.

Here th is the coverage (occupied fraction of sites), Ns the sites per area, Ph the fluence (O₂ molecules striking unit area), and xs = 2·ss·Ph/Ns the reduced dose per pulse. ss is the zero-coverage dissociative sticking probability (the metal's, where both surfaces appear). Nms and Nds are the metal and dielectric site densities, qs the target metal coverage, es the tolerated dielectric coverage, and ns the number of cycles. The most exposed dielectric receives gs times the fluence of the least exposed metal.
-/

open Real

namespace OxygenCoverageAndDissociationContrastIn

/-- The ratio of filled to empty sites, th/(1 − th), has derivative 1/(1 − th)² with respect to the coverage th. -/
theorem deriv_filled_to_empty_ratio (th : ℝ) (hth : 0 < th) (hne : 1 - th ≠ 0) (hne1 : (1 - th) ^ 2 ≠ 0) :
    deriv (fun th ↦ th / (1 - th)) th = 1 / (1 - th) ^ 2 := by
  have hder : HasDerivAt (fun th ↦ th / (1 - th)) _ th :=
    (hasDerivAt_id' _).fun_div ((hasDerivAt_id' _).const_sub 1) hne
  rw [hder.deriv]
  ring

/-- The coverage θ = x/(1 + x), with x = 2·ss·Ph/Ns, satisfies the rate law of dissociative adsorption, Ns·dθ/dPh = 2·ss·(1 − θ)², at every positive fluence. -/
theorem coverage_satisfies_adsorption_rate_law (ss Ns Ph : ℝ) (hss : 0 < ss) (hNs : 0 < Ns) (hPh : 0 < Ph) :
    Ns * deriv (fun Ph ↦ 2 * ss * Ph / Ns / (1 + 2 * ss * Ph / Ns)) Ph = 2 * ss * (1 - 2 * ss * Ph / Ns / (1 + 2 * ss * Ph / Ns)) ^ 2 := by
  have hder : HasDerivAt (fun Ph ↦ 2 * ss * Ph / Ns / (1 + 2 * ss * Ph / Ns)) _ Ph :=
    (((hasDerivAt_id' _).const_mul (2 * ss)).div_const Ns).fun_div ((((hasDerivAt_id' _).const_mul (2 * ss)).div_const Ns).const_add 1) (by positivity)
  rw [hder.deriv]
  field_simp
  ring

/-- At the coverage xs/(1 + xs), which one pulse leaves on a bare surface, the fraction of empty sites is 1/(1 + xs). -/
theorem empty_fraction_after_pulse (xs : ℝ) (hxs : 0 < xs) :
    1 - xs / (1 + xs) = 1 / (1 + xs) := by
  field_simp
  ring

/-- At the fluence Ns·qs/(2·ss·(1 − qs)), the single-pulse coverage x/(1 + x), with x the reduced dose, equals the target qs. -/
theorem coverage_eq_target_at_required_fluence (ss Ns qs : ℝ) (hss : 0 < ss) (hNs : 0 < Ns) (hqs : 0 < qs)
    (hne : 1 + 2 * ss * (Ns * qs / (2 * ss * (1 - qs))) / Ns ≠ 0)
    (hne1 : 2 * ss * (1 - qs) ≠ 0) :
    2 * ss * (Ns * qs / (2 * ss * (1 - qs))) / Ns / (1 + 2 * ss * (Ns * qs / (2 * ss * (1 - qs))) / Ns) = qs := by
  grind

/-- Adding one more reduced dose xs to the ratio of filled to empty sites at coverage ns·xs/(1 + ns·xs) gives (ns + 1)·xs. -/
theorem filled_to_empty_ratio_accumulation_step (xs ns : ℝ) (hxs : 0 < xs) (hns : 0 < ns) (hne : 1 - ns * xs / (1 + ns * xs) ≠ 0) :
    ns * xs / (1 + ns * xs) / (1 - ns * xs / (1 + ns * xs)) + xs = (ns + 1) * xs := by
  field_simp
  ring

/-- Let the dielectric have the sticking probability s_d = ss·(Nds/Nms)·es·(1 − qs)/(ns·gs·qs·(1 − es)), and let Φ = Nms·qs/(2·ss·(1 − qs)) be the fluence per pulse that just meets the metal target. Then the coverage of the most exposed dielectric after ns cycles, y/(1 + y) with y = 2·ns·gs·s_d·Φ/Nds, equals the tolerated value es. -/
theorem dielectric_coverage_eq_limit_at_critical_contrast (ns gs ss Nms Nds qs es : ℝ) (hns : 0 < ns) (hgs : 0 < gs) (hss : 0 < ss)
    (hNms : 0 < Nms) (hNds : 0 < Nds) (hqs : 0 < qs) (hes : 0 < es)
    (hne : 1 + 2 * ns * gs * (ss * (Nds / Nms) * es * (1 - qs) / (ns * gs * qs * (1 - es))) * (Nms * qs / (2 * ss * (1 - qs))) / Nds ≠ 0)
    (hne1 : ns * gs * qs * (1 - es) ≠ 0) (hne2 : 2 * ss * (1 - qs) ≠ 0) :
    2 * ns * gs * (ss * (Nds / Nms) * es * (1 - qs) / (ns * gs * qs * (1 - es))) * (Nms * qs / (2 * ss * (1 - qs))) / Nds / (1 + 2 * ns * gs * (ss * (Nds / Nms) * es * (1 - qs) / (ns * gs * qs * (1 - es))) * (Nms * qs / (2 * ss * (1 - qs))) / Nds) = es := by
  grind

end OxygenCoverageAndDissociationContrastIn
